import Mathlib

/-!
# Sensitivity of an oxide film's inferred thickness to the spectral readings

The thickness dsym of a thin oxide film is inferred from two absorption spectra: one of the film on a metal, taken with p-polarised light at oblique incidence, and one of an equally thick free-standing film at normal incidence. The model is a single damped lattice oscillator, a perfectly conducting metal and absorption to first order in the thickness. It gives the premise dsym = (b − a)·√(m·f·cs) / (4π·(a·b − tt²)·sn).

Here a and b are the lower and upper half-height wavenumbers of the absorption peak on metal, and m is the height of that peak as an absorbed fraction. The free film's peak has height f, also as an absorbed fraction, and lies at wavenumber tt. sn and cs are the sine and cosine of the angle of incidence on the metal-backed film.
-/

open Real

namespace SensitivityOfAnOxideFilmS

/-- The derivative of the inferred thickness with respect to the upper half-height wavenumber b, divided by the thickness, is 1/(b − a) − a/(a·b − tt²). The other readings and the angle are held fixed. -/
theorem relative_thickness_sensitivity_to_upper_half_height (a b tt m f sn cs dsym : ℝ) (ha : 0 < a) (hb : 0 < b) (htt : 0 < tt) (hm : 0 < m)
    (hf : 0 < f) (hsn : 0 < sn) (hcs : 0 < cs) (hne : 4 * π * (a * b - tt ^ 2) * sn ≠ 0)
    (hne1 : dsym ≠ 0) (hne2 : b - a ≠ 0) (hne3 : a * b - tt ^ 2 ≠ 0)
    (edsym : dsym = (b - a) * √(m * f * cs) / (4 * π * (a * b - tt ^ 2) * sn)) :
    deriv (fun b ↦ (b - a) * √(m * f * cs) / (4 * π * (a * b - tt ^ 2) * sn)) b / dsym = 1 / (b - a) - a / (a * b - tt ^ 2) := by
  subst edsym
  have hder : HasDerivAt (fun b ↦ (b - a) * √(m * f * cs) / (4 * π * (a * b - tt ^ 2) * sn)) _ b :=
    (((hasDerivAt_id' _).sub_const a).mul_const (√(m * f * cs))).fun_div (((((hasDerivAt_id' _).const_mul a).sub_const (tt ^ 2)).const_mul (4 * π)).mul_const sn) hne
  rw [hder.deriv]
  field_simp

/-- The derivative of the inferred thickness with respect to the lower half-height wavenumber a, divided by the thickness, is −1/(b − a) − b/(a·b − tt²). The other readings and the angle are held fixed. -/
theorem relative_thickness_sensitivity_to_lower_half_height (a b tt m f sn cs dsym : ℝ) (ha : 0 < a) (hb : 0 < b) (htt : 0 < tt) (hm : 0 < m)
    (hf : 0 < f) (hsn : 0 < sn) (hcs : 0 < cs) (hne : 4 * π * (a * b - tt ^ 2) * sn ≠ 0)
    (hne1 : dsym ≠ 0) (hne2 : b - a ≠ 0) (hne3 : a * b - tt ^ 2 ≠ 0)
    (edsym : dsym = (b - a) * √(m * f * cs) / (4 * π * (a * b - tt ^ 2) * sn)) :
    deriv (fun a ↦ (b - a) * √(m * f * cs) / (4 * π * (a * b - tt ^ 2) * sn)) a / dsym = (-1) / (b - a) - b / (a * b - tt ^ 2) := by
  subst edsym
  have hder : HasDerivAt (fun a ↦ (b - a) * √(m * f * cs) / (4 * π * (a * b - tt ^ 2) * sn)) _ a :=
    (((hasDerivAt_id' _).const_sub b).mul_const (√(m * f * cs))).fun_div (((((hasDerivAt_id' _).mul_const b).sub_const (tt ^ 2)).const_mul (4 * π)).mul_const sn) hne
  rw [hder.deriv]
  field_simp

/-- The derivative of the inferred thickness with respect to the peak height m on metal, divided by the thickness, is 1/(2m). The other readings and the angle are held fixed. -/
theorem relative_thickness_sensitivity_to_metal_peak_height (a b tt m f sn cs dsym : ℝ) (ha : 0 < a) (hb : 0 < b) (htt : 0 < tt) (hm : 0 < m)
    (hf : 0 < f) (hsn : 0 < sn) (hcs : 0 < cs) (hne : 4 * π * (a * b - tt ^ 2) * sn ≠ 0)
    (hne1 : dsym ≠ 0)
    (edsym : dsym = (b - a) * √(m * f * cs) / (4 * π * (a * b - tt ^ 2) * sn)) :
    deriv (fun m ↦ (b - a) * √(m * f * cs) / (4 * π * (a * b - tt ^ 2) * sn)) m / dsym = 1 / (2 * m) := by
  subst edsym
  have hder : HasDerivAt (fun m ↦ (b - a) * √(m * f * cs) / (4 * π * (a * b - tt ^ 2) * sn)) _ m :=
    (((((hasDerivAt_id' _).mul_const f).mul_const cs).sqrt (by positivity)).const_mul (b - a)).div_const (4 * π * (a * b - tt ^ 2) * sn)
  rw [hder.deriv]
  grind

end SensitivityOfAnOxideFilmS
